import Mathlib

/-!
# Reorganisation energy and intrinsic barrier in the Marcus relation

In a gas-phase SN2 halide exchange, a methyl group moves along a dimensionless coordinate x from the reactant complex (x = 0) to the product complex (x = 1). Measured from the reactant complex, the two bonding patterns have parabolic molar free energies of equal curvature, GR = lam·x² and GP = lam·(1 − x)² + g. Here lam > 0 is the reorganisation energy and g the reaction free energy of this step. The system is assumed to follow the lower curve, without mixing. The crossing lies at xs and has height Bl; for |g| < lam it is the transition state between two wells. Gs > 0 is the intrinsic barrier, the barrier at g = 0. Bs is the Marcus barrier written with lam = 4·Gs, and Ws is the wrong barrier obtained by setting lam = Gs.
-/

open Real

namespace ReorganisationEnergyAndIntrinsicBarrierIn

/-- The free-energy difference GR − GP between the reactant and product parabolas is linear in x and equals lam·(2x − 1) − g. -/
theorem gap_between_parabolas_is_linear (x g lam GP GR : ℝ) (hlam : 0 < lam) (eGP : GP = lam * (1 - x) ^ 2 + g)
    (eGR : GR = lam * x ^ 2) :
    GR - GP = lam * (2 * x - 1) - g := by
  subst eGR eGP
  ring

/-- The reactant and product parabolas have the same free energy at xs = (1 + g/lam)/2. -/
theorem parabolas_cross_at_xs (g lam xs : ℝ) (hlam : 0 < lam) (exs : xs = (1 + g / lam) / 2) :
    lam * xs ^ 2 = lam * (1 - xs) ^ 2 + g := by
  subst exs
  field_simp
  ring

/-- At xs = (1 + g/lam)/2, the height of the reactant parabola equals the Marcus expression Bl = (lam + g)²/(4·lam). -/
theorem crossing_height_eq_marcus_barrier (g lam Bl xs : ℝ) (hlam : 0 < lam) (eBl : Bl = (lam + g) ^ 2 / (4 * lam))
    (exs : xs = (1 + g / lam) / 2) :
    lam * xs ^ 2 = Bl := by
  subst exs eBl
  field_simp
  ring

/-- At zero reaction free energy, the Marcus barrier is a quarter of the reorganisation energy. -/
theorem intrinsic_barrier_eq_quarter_reorganisation_energy (lam : ℝ) (hlam : 0 < lam) :
    (lam + 0) ^ 2 / (4 * lam) = lam / 4 := by
  field_simp
  ring

/-- For any positive reorganisation energy, the forward Marcus barrier minus the reverse one, obtained by replacing g with −g, equals g. -/
theorem forward_minus_reverse_barrier_eq_reaction_free_energy (g lam Bl : ℝ) (hlam : 0 < lam) (eBl : Bl = (lam + g) ^ 2 / (4 * lam)) :
    Bl - (lam - g) ^ 2 / (4 * lam) = g := by
  subst eBl
  field_simp
  ring

/-- The Brønsted coefficient, the derivative of the Marcus barrier with respect to g at fixed lam, equals the crossing position xs = (1 + g/lam)/2. -/
theorem bronsted_coefficient_eq_crossing_position (g lam xs : ℝ) (hlam : 0 < lam) (exs : xs = (1 + g / lam) / 2) :
    deriv (fun g ↦ (lam + g) ^ 2 / (4 * lam)) g = xs := by
  subst exs
  have hder : HasDerivAt (fun g ↦ (lam + g) ^ 2 / (4 * lam)) _ g :=
    (((hasDerivAt_id' _).const_add lam).fun_pow 2).div_const (4 * lam)
  rw [hder.deriv]
  field_simp
  ring

/-- With lam = 4·Gs, the Marcus barrier takes the form Bs = Gs·(1 + g/(4·Gs))². -/
theorem marcus_barrier_in_terms_of_intrinsic_barrier (g Gs Bs : ℝ) (hGs : 0 < Gs) (eBs : Bs = Gs * (1 + g / (4 * Gs)) ^ 2) :
    (4 * Gs + g) ^ 2 / (4 * (4 * Gs)) = Bs := by
  subst eBs
  field_simp

/-- The Marcus barrier Bs expands exactly to Gs + g/2 + g²/(16·Gs). -/
theorem marcus_barrier_expansion (g Gs Bs : ℝ) (hGs : 0 < Gs) (eBs : Bs = Gs * (1 + g / (4 * Gs)) ^ 2) :
    Bs = Gs + g / 2 + g ^ 2 / (16 * Gs) := by
  subst eBs
  field_simp
  ring

/-- At g = 0, the formula Gs·(1 + g/(4·Gs))² returns the intrinsic barrier Gs. -/
theorem marcus_barrier_at_zero_eq_intrinsic_barrier (Gs : ℝ) (hGs : 0 < Gs) :
    Gs * (1 + 0 / (4 * Gs)) ^ 2 = Gs := by
  ring

/-- At g = 0, the wrong formula (Gs + g)²/(4·Gs) returns only a quarter of the intrinsic barrier Gs. -/
theorem wrong_barrier_at_zero_eq_quarter_intrinsic_barrier (Gs : ℝ) (hGs : 0 < Gs) :
    (Gs + 0) ^ 2 / (4 * Gs) = Gs / 4 := by
  field_simp
  ring

/-- The wrong barrier Ws = (Gs + g)²/(4·Gs) expands exactly to Gs/4 + g/2 + g²/(4·Gs). -/
theorem wrong_barrier_expansion (g Gs Ws : ℝ) (hGs : 0 < Gs) (eWs : Ws = (Gs + g) ^ 2 / (4 * Gs)) :
    Ws = Gs / 4 + g / 2 + g ^ 2 / (4 * Gs) := by
  subst eWs
  field_simp
  ring

end ReorganisationEnergyAndIntrinsicBarrierIn
